import Mathlib

/-!
# Charge and capacitance of a transistor's gate–drain branch

A transistor's gate–drain (Miller) branch conserves charge if its current is the time derivative of a function of the terminal voltages. Here u and v are the gate–source and drain–source voltages, sign-reversed for a p-channel device; the branch voltage is v − u.

The first theorem concerns the trial charge C(v)(v − u), with the prescribed capacitance taken as a quadratic, Cp = C(v) = k0 + k1·v + k2·v².

The second concerns a gate separated by a dielectric of capacitance cc from a uniformly doped p-type diamond layer, assuming one-dimensional electrostatics, full depletion of a surface layer, zero flat-band voltage and no trapped charge. There u = 0, so v is the branch voltage, and the depletion charge is cc·vv·(√(1 + 2v/vv) − 1). The voltage scale is vv = eNεA²/cc², with elementary charge e, acceptor density N, absolute permittivity ε of diamond and overlap area A.
-/

open Real

namespace ChargeAndCapacitanceOfATransistor

/-- For a quadratic capacitance C(v) with positive coefficients and positive voltages u and v, the derivative of the trial charge C(v)(v − u) with respect to v at fixed u is C(v) + (v − u)·C′(v). -/
theorem slope_of_capacitance_times_branch_voltage (u v k0 k1 k2 Cp : ℝ) (hu : 0 < u) (hv : 0 < v) (hk0 : 0 < k0) (hk1 : 0 < k1)
    (hk2 : 0 < k2) (eCp : Cp = k0 + k1 * v + k2 * v ^ 2) :
    deriv (fun v ↦ (k0 + k1 * v + k2 * v ^ 2) * (v - u)) v = Cp + (v - u) * deriv (fun v ↦ k0 + k1 * v + k2 * v ^ 2) v := by
  subst eCp
  have hder1 : HasDerivAt (fun v ↦ (k0 + k1 * v + k2 * v ^ 2) * (v - u)) _ v :=
    ((((hasDerivAt_id' _).const_mul k1).const_add k0).fun_add (((hasDerivAt_id' _).fun_pow 2).const_mul k2)).fun_mul ((hasDerivAt_id' _).sub_const u)
  have hder2 : HasDerivAt (fun v ↦ k0 + k1 * v + k2 * v ^ 2) _ v :=
    (((hasDerivAt_id' _).const_mul k1).const_add k0).fun_add (((hasDerivAt_id' _).fun_pow 2).const_mul k2)
  rw [hder1.deriv, hder2.deriv]
  ring

/-- For positive v, cc and vv, the derivative of the depletion charge cc·vv·(√(1 + 2v/vv) − 1) with respect to the branch voltage v, which is the small-signal capacitance, equals cc/√(1 + 2v/vv). -/
theorem capacitance_from_depletion_charge (v cc vv : ℝ) (hv : 0 < v) (hcc : 0 < cc) (hvv : 0 < vv) :
    deriv (fun v ↦ cc * vv * (√(1 + 2 * v / vv) - 1)) v = cc / √(1 + 2 * v / vv) := by
  have hder : HasDerivAt (fun v ↦ cc * vv * (√(1 + 2 * v / vv) - 1)) _ v :=
    ((((((hasDerivAt_id' _).const_mul 2).div_const vv).const_add 1).sqrt (by positivity)).sub_const 1).const_mul (cc * vv)
  rw [hder.deriv]
  field_simp

end ChargeAndCapacitanceOfATransistor
